import Mathlib

/-!
# Tracer gas filling and leaving a sealed cavity through a leak

A cavity of fixed volume Us, initially free of tracer gas, is exposed to tracer at partial pressure Ps for a time Ts; afterwards the outside partial pressure is zero. The tracer is an ideal gas, uniform inside the cavity and at one temperature, so amounts are expressed as pressure times volume. The seal and walls store none. The flow through the leak is a constant conductance C times the partial pressure difference, with the same C in both directions. The exchange rate is ks = C/Us. The variable tau is the time since the exposure began, and ts is the delay since it ended. In this model the tracer pressure inside is Ps·(1 − exp(−ks·tau)) during exposure and Ps·(1 − exp(−ks·Ts))·exp(−ks·ts) afterwards. All these quantities are positive.
-/

open Real

namespace TracerGasFillingAndLeavingA

/-- During exposure, the cavity pressure p = Ps·(1 − exp(−ks·tau)) satisfies the balance dp/dtau = ks·(Ps − p). -/
theorem filling_pressure_satisfies_tracer_balance (ks Ps tau : ℝ) (hks : 0 < ks) (hPs : 0 < Ps) (htau : 0 < tau) :
    deriv (fun tau ↦ Ps * (1 - exp ((-ks) * tau))) tau = ks * (Ps - Ps * (1 - exp ((-ks) * tau))) := by
  have hder : HasDerivAt (fun tau ↦ Ps * (1 - exp ((-ks) * tau))) _ tau :=
    (((hasDerivAt_id' _).const_mul (-ks)).exp.const_sub 1).const_mul Ps
  rw [hder.deriv]
  ring

/-- For the decaying cavity pressure p = Ps·(1 − exp(−ks·Ts))·exp(−ks·ts), the tracer outflow −Us·dp/dts equals Us·Ps·ks·(1 − exp(−ks·Ts))·exp(−ks·ts). -/
theorem tracer_outflow_after_exposure (ks Ts ts Us Ps : ℝ) (hks : 0 < ks) (hTs : 0 < Ts) (hts : 0 < ts) (hUs : 0 < Us)
    (hPs : 0 < Ps) :
    (-Us) * deriv (fun ts ↦ Ps * (1 - exp ((-ks) * Ts)) * exp ((-ks) * ts)) ts = Us * Ps * ks * (1 - exp ((-ks) * Ts)) * exp ((-ks) * ts) := by
  have hder : HasDerivAt (fun ts ↦ Ps * (1 - exp ((-ks) * Ts)) * exp ((-ks) * ts)) _ ts :=
    ((hasDerivAt_id' _).const_mul (-ks)).exp.const_mul (Ps * (1 - exp ((-ks) * Ts)))
  rw [hder.deriv]
  ring

end TracerGasFillingAndLeavingA
